import Mathlib

/-!
# Electron pairs under longitudinal strain: steps toward the high-frequency exchange-correlation kernel

An electron gas absorbs energy from a strain along x oscillating at frequency ω. With ħ, band mass and Coulomb constant 1, the interaction 1/r has Fourier transform 4π/k² (3D) or 2π/k (2D). Vector components are assumed positive.

In momentum space, the strain g stretches x distances by 1+g. The vector k=(kx,ky,kz), or (kx,ky) in 2D, is the momentum transfer in the derivatives and a pair's final relative momentum in the amplitude; ksq=k². The initial relative momentum is p=(px,py,pz), with ω=k²−p².

In real space, w is ω, (xx,yy,zz) is the pair separation and rr its length. The driven wave φ obeys (w+∇²−1/rr)φ=Wψ/2, with drive W=w²·xx²/4 and undriven state ψ=1+rr/2 to first order in the interaction. The interaction-free part of φ is phi0=w·xx²/8−1/4.
-/

open Real

namespace ElectronPairsUnderLongitudinalStrainSteps

/-- In three dimensions, the Fourier transform of the Coulomb interaction with x distances stretched by 1+g has derivative −(4π/k²)(1 − 2kx²/k²) with respect to g at g = 0. -/
theorem strain_derivative_of_coulomb_transform_3d (kx ky kz ksq : ℝ) (hkx : 0 < kx) (hky : 0 < ky) (hkz : 0 < kz)
    (hne : (kx ^ 2 / (1 + 0) ^ 2 + ky ^ 2 + kz ^ 2) * (1 + 0) ≠ 0) (hne1 : (1 + 0) ^ 2 ≠ 0)
    (eksq : ksq = kx ^ 2 + ky ^ 2 + kz ^ 2) :
    deriv (fun g ↦ 4 * π / ((kx ^ 2 / (1 + g) ^ 2 + ky ^ 2 + kz ^ 2) * (1 + g))) 0 = (-(4 * π / ksq)) * (1 - 2 * kx ^ 2 / ksq) := by
  subst eksq
  have hder : HasDerivAt (fun g ↦ 4 * π / ((kx ^ 2 / (1 + g) ^ 2 + ky ^ 2 + kz ^ 2) * (1 + g))) _ 0 :=
    (hasDerivAt_const _ (4 * π)).fun_div (((((hasDerivAt_const _ (kx ^ 2)).fun_div (((hasDerivAt_id' _).const_add 1).fun_pow 2) (by positivity)).add_const (ky ^ 2)).add_const (kz ^ 2)).fun_mul ((hasDerivAt_id' _).const_add 1)) (by positivity)
  rw [hder.deriv]
  field_simp
  ring

/-- In two dimensions, the Fourier transform of the Coulomb interaction with x distances stretched by 1+g has derivative −(2π/k)(1 − kx²/k²) with respect to g at g = 0, where k² = kx² + ky². -/
theorem strain_derivative_of_coulomb_transform_2d (kx ky : ℝ) (hkx : 0 < kx) (hky : 0 < ky)
    (hne : √(kx ^ 2 / (1 + 0) ^ 2 + ky ^ 2) * (1 + 0) ≠ 0) (hne1 : (1 + 0) ^ 2 ≠ 0) :
    deriv (fun g ↦ 2 * π / (√(kx ^ 2 / (1 + g) ^ 2 + ky ^ 2) * (1 + g))) 0 = (-(2 * π / √(kx ^ 2 + ky ^ 2))) * (1 - kx ^ 2 / (kx ^ 2 + ky ^ 2)) := by
  have hder : HasDerivAt (fun g ↦ 2 * π / (√(kx ^ 2 / (1 + g) ^ 2 + ky ^ 2) * (1 + g))) _ 0 :=
    (hasDerivAt_const _ (2 * π)).fun_div (((((hasDerivAt_const _ (kx ^ 2)).fun_div (((hasDerivAt_id' _).const_add 1).fun_pow 2) (by positivity)).add_const (ky ^ 2)).sqrt (by positivity)).fun_mul ((hasDerivAt_id' _).const_add 1)) (by positivity)
  rw [hder.deriv]
  grind

/-- In three dimensions, with the initial relative momentum scaled by the factor 0, the direct amplitude for exciting two electrons by longitudinal strain (interaction term plus kinetic term) equals (4π/k²)(1 − 4kx²/k²). -/
theorem direct_amplitude_at_zero_initial_momentum_3d (kx ky kz px py pz ksq : ℝ) (hkx : 0 < kx) (hky : 0 < ky) (hkz : 0 < kz) (hpx : 0 < px)
    (hpy : 0 < py) (hpz : 0 < pz)
    (hne : (kx - 0 * px) ^ 2 + (ky - 0 * py) ^ 2 + (kz - 0 * pz) ^ 2 ≠ 0)
    (hne1 : kx ^ 2 + ky ^ 2 + kz ^ 2 - 0 ^ 2 * (px ^ 2 + py ^ 2 + pz ^ 2) ≠ 0)
    (eksq : ksq = kx ^ 2 + ky ^ 2 + kz ^ 2) :
    4 * π / ((kx - 0 * px) ^ 2 + (ky - 0 * py) ^ 2 + (kz - 0 * pz) ^ 2) * (1 - 2 * (kx - 0 * px) ^ 2 / ((kx - 0 * px) ^ 2 + (ky - 0 * py) ^ 2 + (kz - 0 * pz) ^ 2) - 2 * (kx ^ 2 - 0 ^ 2 * px ^ 2) / (kx ^ 2 + ky ^ 2 + kz ^ 2 - 0 ^ 2 * (px ^ 2 + py ^ 2 + pz ^ 2))) = 4 * π / ksq * (1 - 4 * kx ^ 2 / ksq) := by
  subst eksq
  ring

/-- In three dimensions, the source term of the driven pair equation at first order in the interaction, phi0/rr + W·(rr/2)/2, equals (xx²/rr²)(w²·rr³/16 + w·rr/8) − 1/(4·rr). -/
theorem first_order_source_of_driven_pair_equation_3d (xx yy zz w phi0 rr : ℝ) (hxx : 0 < xx) (hyy : 0 < yy) (hzz : 0 < zz) (hw : 0 < w)
    (ephi0 : phi0 = w * xx ^ 2 / 8 - 1 / 4) (err : rr = √(xx ^ 2 + yy ^ 2 + zz ^ 2)) :
    phi0 / rr + w ^ 2 * xx ^ 2 / 4 * (rr / 2) / 2 = xx ^ 2 / rr ^ 2 * (w ^ 2 * rr ^ 3 / 16 + w * rr / 8) - 1 / (4 * rr) := by
  subst err ephi0
  field_simp
  ring

end ElectronPairsUnderLongitudinalStrainSteps
